import Mathlib

/-!
# Exchange splitting and Stoner enhancement in a metal

A metal at zero temperature has nu electrons per atom with magnetic moment along the applied field and nd with moment against it. Their interaction is described by the mean-field energy Is·nu·nd per atom, where Is is the Stoner parameter. Nf is the density of states at the Fermi energy of the unpolarised metal, per atom and for one spin direction. The field acts on the spins alone, and h is the magnitude of the electron's magnetic moment times the flux density B.

For a small polarisation m = nu − nd at fixed nu + nd, the energy per atom relative to the unpolarised state is m²·(1 − Is·Nf)/(4·Nf) − h·m to second order in m. For Is·Nf < 1, the zero-field spin susceptibility of the paramagnet is proportional to Nf/(1 − Is·Nf).
-/

open Real

namespace ExchangeSplittingAndStonerEnhancementIn

/-- The mean-field interaction energy equals Is/4 times the square of the total electron number minus Is/4 times the square of the polarisation. -/
theorem interaction_energy_eq_total_number_term_sub_polarisation_term (Is nu nd : ℝ) (hIs : 0 < Is) (hnu : 0 < nu) (hnd : 0 < nd) :
    Is * nu * nd = Is * (nu + nd) ^ 2 / 4 - Is * (nu - nd) ^ 2 / 4 := by
  ring

/-- The derivative of the interaction energy with respect to nd minus its derivative with respect to nu, which is the exchange splitting of the two bands, equals Is times the polarisation. -/
theorem exchange_splitting_eq_stoner_parameter_mul_polarisation (Is nu nd : ℝ) (hIs : 0 < Is) (hnu : 0 < nu) (hnd : 0 < nd) :
    deriv (fun nd ↦ Is * nu * nd) nd - deriv (fun nu ↦ Is * nu * nd) nu = Is * (nu - nd) := by
  have hder1 : HasDerivAt (fun nd ↦ Is * nu * nd) _ nd :=
    (hasDerivAt_id' _).const_mul (Is * nu)
  have hder2 : HasDerivAt (fun nu ↦ Is * nu * nd) _ nu :=
    ((hasDerivAt_id' _).const_mul Is).mul_const nd
  rw [hder1.deriv, hder2.deriv]
  ring

/-- At the polarisation 2·Nf·h/(1 − Is·Nf), the quadratic energy in the field equals −Nf·h²/(1 − Is·Nf). -/
theorem quadratic_energy_at_field_induced_polarisation (Nf Is h : ℝ) (hNf : 0 < Nf) (hIs : 0 < Is) (hh : 0 < h) (hne : 1 - Is * Nf ≠ 0) :
    (2 * Nf * h / (1 - Is * Nf)) ^ 2 * (1 - Is * Nf) / (4 * Nf) - h * (2 * Nf * h / (1 - Is * Nf)) = (-Nf) * h ^ 2 / (1 - Is * Nf) := by
  field_simp
  ring

/-- At fixed Is, the logarithmic derivative of the susceptibility factor Nf/(1 − Is·Nf) with respect to ln Nf equals the Stoner enhancement 1/(1 − Is·Nf). -/
theorem log_derivative_of_susceptibility_factor_eq_stoner_enhancement (Nf Is : ℝ) (hNf : 0 < Nf) (hIs : 0 < Is) (hne : Nf / (1 - Is * Nf) ≠ 0)
    (hne1 : 1 - Is * Nf ≠ 0) :
    Nf * deriv (fun Nf ↦ Nf / (1 - Is * Nf)) Nf / (Nf / (1 - Is * Nf)) = 1 / (1 - Is * Nf) := by
  have hder : HasDerivAt (fun Nf ↦ Nf / (1 - Is * Nf)) _ Nf :=
    (hasDerivAt_id' _).fun_div (((hasDerivAt_id' _).const_mul Is).const_sub 1) hne1
  rw [hder.deriv]
  field_simp
  ring

end ExchangeSplittingAndStonerEnhancementIn
